import Mathlib

/-!
# Tungsten plug recess during an oxide buff: linear and exponential pressure sharing

An oxide surface with tungsten plugs is polished at constant mean pressure. The recess is the oxide height minus the plug height. Each material's removal rate is proportional to its local pressure; at the mean pressure it is A for oxide and B for tungsten. The plugs cover the area fraction r, and u is the recess divided by the compliance length of the pad. Two models share the pressure: in the linear one, oxide pressure minus plug pressure is u times the mean pressure; in the exponential one, plug pressure is exp(−u) times oxide pressure. For the linear model's course in time, s is the time, d the recess at the start, −f the final recess (so f is the height of the final metal protrusion), T the relaxation time and Dl the recess at time s.
-/

open Real

namespace TungstenPlugRecessDuringAnOxide

/-- A recess that goes exponentially from d towards −f with relaxation time T changes at the rate (−f − Dl)/T at time s. -/
theorem exponential_recess_satisfies_relaxation_law (f d s T Dl : ℝ) (hf : 0 < f) (hd : 0 < d) (hs : 0 < s) (hT : 0 < T)
    (eDl : Dl = (-f) + (d + f) * exp ((-s) / T)) :
    deriv (fun s ↦ (-f) + (d + f) * exp ((-s) / T)) s = ((-f) - Dl) / T := by
  subst eDl
  have hder : HasDerivAt (fun s ↦ (-f) + (d + f) * exp ((-s) / T)) _ s :=
    (((hasDerivAt_id' _).fun_neg.div_const T).exp.const_mul (d + f)).const_add (-f)
  rw [hder.deriv]
  ring

/-- With linear pressure sharing, the plug removal rate minus the oxide removal rate is B − A minus (1 − r)B + rA times u. -/
theorem recess_rate_linear_pressure_sharing (u r A B : ℝ) (hu : 0 < u) (hr : 0 < r) (hA : 0 < A) (hB : 0 < B) :
    B * (1 - (1 - r) * u) - A * (1 + r * u) = B - A - ((1 - r) * B + r * A) * u := by
  ring

/-- With exponential pressure sharing, the rate of change of the recess is −(A − B) minus a second term. This term is (1 − r)B + rA times the pressure difference between oxide and plugs in units of the mean pressure. -/
theorem recess_rate_exponential_pressure_sharing (u r A B : ℝ) (hu : 0 < u) (hr : 0 < r) (hA : 0 < A) (hB : 0 < B)
    (hne : 1 - r + r * exp (-u) ≠ 0) :
    (B * exp (-u) - A) / (1 - r + r * exp (-u)) = (-(A - B)) - ((1 - r) * B + r * A) * (1 - exp (-u)) / (1 - r + r * exp (-u)) := by
  grind

/-- With exponential pressure sharing, the pressure difference between oxide and plugs, in units of the mean pressure, has slope 1 with respect to u at zero recess. -/
theorem exponential_pressure_difference_slope_at_flatness (r : ℝ) (hr : 0 < r) (hne : 1 - r + r * exp (-0) ≠ 0) :
    deriv (fun u ↦ (1 - exp (-u)) / (1 - r + r * exp (-u))) 0 = 1 := by
  have hder : HasDerivAt (fun u ↦ (1 - exp (-u)) / (1 - r + r * exp (-u))) _ 0 :=
    ((hasDerivAt_id' _).fun_neg.exp.const_sub 1).fun_div (((hasDerivAt_id' _).fun_neg.exp.const_mul r).const_add (1 - r)) (by positivity)
  rw [hder.deriv]
  norm_num

end TungstenPlugRecessDuringAnOxide
